import Mathlib

/-!
# Bond extensions around an impurity at octahedral and tetrahedral sites

An impurity atom in a crystal is joined to its nearest neighbours by central springs. Bond extensions are taken to first order in the displacements. The impurity moves by xx along the cube axis x, and the neighbours move along their bonds in the pattern that transforms like x, with normalised amplitude qq.

At an octahedral site (six neighbours), the two neighbours on the x axis are each displaced by qq/√2 along x, and the other four bonds keep their length. At a tetrahedral site (four neighbours), the outward displacement of a neighbour is qq/2 if its bond direction has the x component +1/√3, and −qq/2 if it has −1/√3. There are two neighbours of each kind.
-/

open Real

namespace BondExtensionsAroundAnImpurityAt

/-- At the octahedral site, the squared extensions of the two bonds along x add up to the single square (qq − √2·xx)². -/
theorem octahedral_sum_sq_bond_extensions (qq xx : ℝ) :
    2 * (qq / √2 - xx) ^ 2 = (qq - √2 * xx) ^ 2 := by
  grind

/-- At the tetrahedral site, the squared extensions of the four bonds add up to the single square (qq − 2·xx/√3)². -/
theorem tetrahedral_sum_sq_bond_extensions (qq xx : ℝ) :
    2 * (qq / 2 - xx / √3) ^ 2 + 2 * ((-qq) / 2 + xx / √3) ^ 2 = (qq - 2 * xx / √3) ^ 2 := by
  ring

end BondExtensionsAroundAnImpurityAt
